import Mathlib

/-!
# Photon occupation and mode density in a thermal plasma

Light of one wavelength crosses a plasma with thermal level populations. Absorption is proportional to N_l·n and stimulated plus spontaneous emission to N_u·(1 + n), with the same coefficient K. Here n is the mean number of photons per mode, and N_u and N_l are the populations per quantum state of the upper and lower states, with N_u/N_l = exp(−x). The number x is the photon energy divided by the thermal energy k_B·T. In the temperature derivative, a is the photon energy and t is the thermal energy k_B·T, so that x = a/t.

For the counting of modes, l is the wavelength, q is Planck's constant h, and q/l is the photon momentum p. Per volume and solid angle there are 2p² dp/h³ modes, both polarisations included.
-/

open Real

namespace PhotonOccupationAndModeDensityIn

/-- For thermal populations, emission minus absorption, divided by K·N_l, equals 1 − exp(−x) times the difference between the Planck occupation 1/(exp(x) − 1) and the actual occupation n. -/
theorem net_emission_eq_factor_mul_planck_occupation_sub (x n : ℝ) (hx : 0 < x) (hn : 0 < n) (hne : exp x - 1 ≠ 0) :
    exp (-x) * (1 + n) - n = (1 - exp (-x)) * (1 / (exp x - 1) - n) := by
  simp only [Real.exp_add, Real.exp_sub, Real.exp_neg]
  field_simp
  ring

/-- The derivative of the Planck occupation 1/(exp(a/t) − 1) with respect to the thermal energy t, at fixed photon energy a, is (x/t)·exp(x)/(exp(x) − 1)² with x = a/t. -/
theorem deriv_planck_occupation_wrt_thermal_energy (a t : ℝ) (ha : 0 < a) (ht : 0 < t) (hne : exp (a / t) - 1 ≠ 0)
    (hne1 : (exp (a / t) - 1) ^ 2 ≠ 0) :
    deriv (fun t ↦ 1 / (exp (a / t) - 1)) t = a / t / t * exp (a / t) / (exp (a / t) - 1) ^ 2 := by
  have hder : HasDerivAt (fun t ↦ 1 / (exp (a / t) - 1)) _ t :=
    (hasDerivAt_const _ 1).fun_div (((hasDerivAt_const _ a).fun_div (hasDerivAt_id' _) (by positivity)).exp.sub_const 1) hne
  rw [hder.deriv]
  ring

/-- Converted from momentum to wavelength with p = h/l, the number of photon modes per volume, solid angle and wavelength interval is 2/l⁴. -/
theorem mode_density_per_wavelength_eq_two_div_wavelength_pow_four (l q : ℝ) (hl : 0 < l) (hq : 0 < q) :
    (-2) * (q / l) ^ 2 * deriv (fun l ↦ q / l) l / q ^ 3 = 2 / l ^ 4 := by
  have hder : HasDerivAt (fun l ↦ q / l) _ l :=
    (hasDerivAt_const _ q).fun_div (hasDerivAt_id' _) (by positivity)
  rw [hder.deriv]
  field_simp
  ring

end PhotonOccupationAndModeDensityIn
